import Mathlib

/-!
# Solute profile in the initial transient of planar solidification

A binary alloy melt of uniform solute concentration C₀ freezes from one end behind a planar front of constant speed V. Solute diffuses in the liquid with constant coefficient D, without convection, and does not diffuse in the solid. The liquid extends without limit, and both phases have the same density. At the front, the solid forms with k times the solute concentration of the adjacent liquid, where k is constant and 0 < k < 1.

The symbol tau is Vx/D, with x the distance from the starting end. In the Laplace transform over tau with variable s, q = √(s + 1/4). Sa is the solid's concentration at x divided by C₀, in the approximation that the liquid's solute excess over C₀ always falls off ahead of the front as exp(−Vz/D), with z the distance from the front.
-/

open Real

namespace SoluteProfileInTheInitialTransient

/-- The Laplace transform of the liquid's relative solute excess over C₀ at the front, (1 − k)/[(q − 1/2)(q + 1/2)(q + k − 1/2)], splits into three partial fractions in q. -/
theorem front_excess_transform_partial_fractions (q k : ℝ) (hq : 0 < q) (hk : 0 < k)
    (hne : (q - 1 / 2) * (q + 1 / 2) * (q + k - 1 / 2) ≠ 0) (hne1 : k * (q - 1 / 2) ≠ 0)
    (hne2 : k * (q + k - 1 / 2) ≠ 0) :
    (1 - k) / ((q - 1 / 2) * (q + 1 / 2) * (q + k - 1 / 2)) = (1 - k) / (k * (q - 1 / 2)) + 1 / (q + 1 / 2) - 1 / (k * (q + k - 1 / 2)) := by
  grind

/-- In the approximate profile Sa = 1 − (1 − k) exp(−k tau), the derivative of the relative solid concentration with respect to tau is k times the solute deficit 1 − Sa. -/
theorem approx_profile_slope_proportional_to_deficit (k tau Sa : ℝ) (hk : 0 < k) (htau : 0 < tau) (eSa : Sa = 1 - (1 - k) * exp ((-k) * tau)) :
    deriv (fun tau ↦ 1 - (1 - k) * exp ((-k) * tau)) tau = k * (1 - Sa) := by
  subst eSa
  have hder : HasDerivAt (fun tau ↦ 1 - (1 - k) * exp ((-k) * tau)) _ tau :=
    (((hasDerivAt_id' _).const_mul (-k)).exp.const_mul (1 - k)).const_sub 1
  rw [hder.deriv]
  ring

/-- At tau = 0 the approximate profile has the value k, so the first solid has the concentration kC₀. -/
theorem approx_profile_starts_at_k (k : ℝ) (hk : 0 < k) :
    1 - (1 - k) * exp ((-k) * 0) = k := by
  norm_num

end SoluteProfileInTheInitialTransient
